import Mathlib

/-!
# Space-charge-limited ion flow in a gap limited by breakdown

Ions of mass M and charge qe leave a plane emitter at rest and flow steadily, nonrelativistically and without collisions across a vacuum gap of width d at voltage Vv. The gap is assumed to hold at most Cv·√d, so the narrowest safe width is Vv²/Cv². The Child–Langmuir current density is kap·Vv^(3/2)/d², with kap = (4ε₀/9)√(2qe/M); j is the current density divided by this, and bb = 16j/9. In units of Vv/d, the electric field is sv at the emitter, p at the extractor and ww locally. With u the potential drop from the emitter divided by Vv, Poisson's equation with charge and energy conservation gives ww² = sv² + bb·√u, hence bb = p² − sv². The boundary values require ∫₀¹ du/ww = 1; this integral equals 4(p+2sv)/(3(p+sv)²). The parameter rr is √(1+3sv).
-/

open Real

namespace SpaceChargeLimitedIonFlowIn

/-- For positive ww, sv and bb, the dimensionless potential drop u = (ww² − sv²)²/bb² has the derivative 4·ww·(ww² − sv²)/bb² with respect to the local field ww. -/
theorem potential_drop_deriv_wrt_field (ww sv bb : ℝ) (hww : 0 < ww) (hsv : 0 < sv) (hbb : 0 < bb) :
    deriv (fun ww ↦ (ww ^ 2 - sv ^ 2) ^ 2 / bb ^ 2) ww = 4 * ww * (ww ^ 2 - sv ^ 2) / bb ^ 2 := by
  have hder : HasDerivAt (fun ww ↦ (ww ^ 2 - sv ^ 2) ^ 2 / bb ^ 2) _ ww :=
    ((((hasDerivAt_id' _).fun_pow 2).sub_const (sv ^ 2)).fun_pow 2).div_const (bb ^ 2)
  rw [hder.deriv]
  ring

/-- For rr > 0, the extractor field p = (4 − (rr − 1)²)/3 and the emitter field sv = (rr² − 1)/3 satisfy the condition 4(p + 2sv)/(3(p + sv)²) = 1, provided the denominator is nonzero. -/
theorem parametrized_fields_satisfy_boundary_condition (rr : ℝ) (hrr : 0 < rr) (hne : 3 * ((4 - (rr - 1) ^ 2) / 3 + (rr ^ 2 - 1) / 3) ^ 2 ≠ 0) :
    4 * ((4 - (rr - 1) ^ 2) / 3 + 2 * ((rr ^ 2 - 1) / 3)) / (3 * ((4 - (rr - 1) ^ 2) / 3 + (rr ^ 2 - 1) / 3) ^ 2) = 1 := by
  grind

/-- For rr > 0, with p = (4 − (rr − 1)²)/3 and sv = (rr² − 1)/3, the dimensionless current density j = (9/16)(p² − sv²) equals (1 + rr)²(2 − rr)/4. -/
theorem current_density_from_parametrized_fields (rr : ℝ) (hrr : 0 < rr) :
    9 / 16 * (((4 - (rr - 1) ^ 2) / 3) ^ 2 - ((rr ^ 2 - 1) / 3) ^ 2) = (1 + rr) ^ 2 * (2 - rr) / 4 := by
  ring

/-- For a positive emitter field sv, the dimensionless current density j = (2 + 3rr − rr³)/4 at rr = √(1 + 3sv) equals 1/2 + (2 − 3sv)√(1 + 3sv)/4. -/
theorem current_density_in_terms_of_emitter_field (sv : ℝ) (hsv : 0 < sv) :
    (2 + 3 * √(1 + 3 * sv) - (√(1 + 3 * sv)) ^ 3) / 4 = 1 / 2 + (2 - 3 * sv) * √(1 + 3 * sv) / 4 := by
  grind

/-- For positive Vv, Cv and kap, the Child–Langmuir current density kap·Vv^(3/2)/d² at the narrowest safe width d = Vv²/Cv² equals kap·Cv⁴·Vv^(−5/2). -/
theorem child_langmuir_density_at_narrowest_safe_gap (Vv Cv kap : ℝ) (hVv : 0 < Vv) (hCv : 0 < Cv) (hkap : 0 < kap) :
    kap * (√Vv) ^ 3 / (Vv ^ 2 / Cv ^ 2) ^ 2 = kap * Cv ^ 4 * (1 / (√Vv) ^ 5) := by
  grind

end SpaceChargeLimitedIonFlowIn
